import Mathlib

/-!
# Marangoni flow with return flow in a shallow melt

A wide, shallow Newtonian melt of depth h and constant viscosity mu lies on the flat floor of a boat with closed ends. Its surface tension γ rises along the horizontal coordinate x at the constant rate G = dγ/dx. The quantities h, G and mu are positive. The flow is steady, creeping and, far from the ends, parallel, with the depth taken as constant. Let u(z) be the velocity along x at height z above the floor. The premises are mu·u″ = dp/dx, with p the pressure, no slip at the floor, u(0) = 0, the surface stress balance mu·u′(h) = G, and zero net flux through the layer. They give the profile u(z) = G·(3z² − 2hz)/(4·mu·h). The theorems take this profile as given and evaluate it at two heights. Positive velocity points toward higher surface tension.
-/

open Real

namespace MarangoniFlowWithReturnFlowIn

/-- At the free surface, z = h, the velocity profile takes the value G·h/(4·mu). -/
theorem velocity_at_free_surface (h G mu : ℝ) (hh : 0 < h) (hG : 0 < G) (hmu : 0 < mu) :
    G * (3 * h ^ 2 - 2 * h * h) / (4 * mu * h) = G * h / (4 * mu) := by
  field_simp
  ring

/-- At height z = h/3 above the floor, the velocity profile takes the value −G·h/(12·mu). The melt there flows toward lower surface tension. -/
theorem return_velocity_at_one_third_height (h G mu : ℝ) (hh : 0 < h) (hG : 0 < G) (hmu : 0 < mu) :
    G * (3 * (h / 3) ^ 2 - 2 * h * (h / 3)) / (4 * mu * h) = (-G) * h / (12 * mu) := by
  field_simp
  ring

end MarangoniFlowWithReturnFlowIn
